import Mathlib

/-!
# Numerator and denominator of the ellipsometric ratio of a film on a substrate

Light of wavelength λ falls from air at angle θ₀ on a uniform, isotropic, transparent film of index n and thickness d on a substrate. Summing the multiple reflections gives, for each polarisation, the reflection coefficient r = (u + vZ)/(1 + uvZ), where u is the air/film and v the film/substrate interface coefficient. Z = exp(2iβ) is the round-trip phase factor, with β = 2πd√(n² − sin²θ₀)/λ. In the theorems, ua and va are u and v for p polarisation, and ub and vb are u and v for s polarisation. Ellipsometry measures ρ = r_p/r_s, which is a fraction with numerator (ua + va·Z)(1 + ub·vb·Z) and denominator (1 + ua·va·Z)(ub + vb·Z). Physically Z, va and vb are in general complex; the theorems state the algebraic expansions with all five symbols taken as real numbers.
-/

open Real

namespace NumeratorAndDenominatorOfTheEllipsometric

/-- The numerator of ρ = r_p/r_s, the numerator of r_p times the denominator of r_s, expands to A + B·Z + C·Z² with A = ua, B = va + ua·ub·vb and C = va·ub·vb. -/
theorem ellipsometric_ratio_numerator_expansion (Z ua va ub vb : ℝ) :
    (ua + va * Z) * (1 + ub * vb * Z) = ua + (va + ua * ub * vb) * Z + va * ub * vb * Z ^ 2 := by
  ring

/-- The denominator of ρ = r_p/r_s, the denominator of r_p times the numerator of r_s, expands to D + E·Z + F·Z² with D = ub, E = vb + ua·va·ub and F = ua·va·vb. -/
theorem ellipsometric_ratio_denominator_expansion (Z ua va ub vb : ℝ) :
    (1 + ua * va * Z) * (ub + vb * Z) = ub + (vb + ua * va * ub) * Z + ua * va * vb * Z ^ 2 := by
  ring

end NumeratorAndDenominatorOfTheEllipsometric
